import Mathlib

/-!
# Gas and surface diffusion in a narrow hole

Molecules diffuse along a long, narrow round hole of diameter dd, both through the gas and along the side wall. Gas molecules do not collide with each other, and they leave the wall diffusely. Their mean speed is vq, and their diffusivity along the hole is dd·vq/3. A molecule that hits the wall adsorbs with probability sq, stays for the mean time tq and meanwhile diffuses with the surface diffusivity Dq.

At low coverage and local equilibrium, 3·sq·Dq·tq/dd² is the ratio of surface current to gas current, and sq·vq·tq/dd is the ratio of adsorbed to gaseous molecules. The effective diffusivity describes the decay of long-wave density disturbances.

For higher coverage, f1 and f2 are the mean occupations of two neighbouring wall sites. Each site holds at most one molecule, and hops to occupied sites are refused.
-/

open Real

namespace GasAndSurfaceDiffusionInA

/-- The gas diffusivity times (1 + surface-to-gas current ratio)/(1 + adsorbed-to-gaseous ratio) equals the mean of the gas and surface diffusivities, weighted by the numbers of gaseous and adsorbed molecules. -/
theorem effective_diffusivity_eq_weighted_mean (dd Dq tq sq vq : ℝ) (hdd : 0 < dd) (hDq : 0 < Dq) (htq : 0 < tq) (hsq : 0 < sq)
    (hvq : 0 < vq) :
    dd * vq / 3 * (1 + 3 * sq * Dq * tq / dd ^ 2) / (1 + sq * vq * tq / dd) = (dd * vq / 3 + sq * vq * tq / dd * Dq) / (1 + sq * vq * tq / dd) := by
  field_simp

/-- The occupation of the first site times the vacancy of the second, minus the same product for the reverse hop, equals the difference of the two occupations. -/
theorem net_hop_difference_eq_occupation_difference (f1 f2 : ℝ) (hf1 : 0 < f1) (hf2 : 0 < f2) :
    f1 * (1 - f2) - f2 * (1 - f1) = f1 - f2 := by
  ring

end GasAndSurfaceDiffusionInA
